import Mathlib

/-!
# Completing the square in the quartic free energy of one-shell freezing

A classical liquid at fixed mean density ρ₀ is modulated as ρ = ρ₀(1 + ψ), where ψ consists of plane waves of equal real amplitude with wavevectors on the shell of the structure factor's highest peak, of height Sx. The free energy per particle relative to the liquid, in units of k_BT and truncated at fourth order, is

w = sig²/(2·Sx) − bb·gam·sig³/6 + lam·sig⁴.

Here sig is the root-mean-square of ψ, gam = ⟨ψ³⟩/sig³ (spatial average), and lam is the quartic coefficient, assumed positive. Further, bb = 1 + ρ₀²ĉ₃, with ĉ₃ the Fourier-transformed three-body direct correlation function on equilateral wavevector triangles.

The Ramakrishnan–Yussouff approximation cuts the excess free energy off after second order. For the twelve body-centred cubic (bcc) wavevectors, each with Fourier amplitude m in ψ, it gives w = 6m²/Sx − 8m³ + 45m⁴ to fourth order.
-/

open Real

namespace CompletingTheSquareInTheQuartic

/-- For positive Sx, sig, lam, gam and bb, the quartic free energy equals lam·sig²·(sig − bb·gam/(12·lam))² plus the remainder (sig²/2)·(1/Sx − bb²·gam²/(72·lam)). -/
theorem quartic_free_energy_complete_square (Sx sig lam gam bb : ℝ) (hSx : 0 < Sx) (hsig : 0 < sig) (hlam : 0 < lam) (hgam : 0 < gam)
    (hbb : 0 < bb) :
    sig ^ 2 / (2 * Sx) - bb * gam * sig ^ 3 / 6 + lam * sig ^ 4 = lam * sig ^ 2 * (sig - bb * gam / (12 * lam)) ^ 2 + sig ^ 2 / 2 * (1 / Sx - bb ^ 2 * gam ^ 2 / (72 * lam)) := by
  field_simp
  ring

/-- At the peak height 135/8, the quartic Ramakrishnan–Yussouff free energy of the bcc density wave equals 45m²(m − 4/45)² for every positive amplitude m. -/
theorem bcc_quartic_free_energy_perfect_square_at_threshold (m : ℝ) (hm : 0 < m) :
    6 * m ^ 2 / (135 / 8) - 8 * m ^ 3 + 45 * m ^ 4 = 45 * m ^ 2 * (m - 4 / 45) ^ 2 := by
  ring

end CompletingTheSquareInTheQuartic
